import Mathlib

/-!
# Parabolic growth of a solid layer with equilibrium at the buried interface

A flat layer grows by 2 A(g) + solid → 3 B(g) + layer. The ideal gases cross it quasi-steadily with constant permeabilities Q_A and Q_B and react at local equilibrium at the buried interface.

Here ts is time, xs the initial thickness, vs the layer volume added per reaction, and Ws the reaction rate per area times the thickness, constant at fixed pressures. The thickness x obeys dx/dt = vs·Ws/x, and Ss = 2·vs·Ws is the slope of x² against time.

The applied pressure of A is written as the sum pas + 7, in a fixed pressure unit; that of B is pbs. With als = 1/(vs·Q_A) and bes = 3/(2·vs·Q_B), the interface pressures are pas + 7 − als·Ss for A and pbs + bes·Ss for B. Mass action reads 3 log(pbs + bes·Ss) − 2 log(pas + 7 − als·Ss) = log(Kp°), with equilibrium constant K and standard pressure p°.
-/

open Real

namespace ParabolicGrowthOfASolidLayer

/-- For positive xs, vs, Ws and ts, the thickness x = √(xs² + 2·vs·Ws·ts) has time derivative vs·Ws/x. -/
theorem parabolic_thickness_satisfies_growth_law (xs vs Ws ts : ℝ) (hxs : 0 < xs) (hvs : 0 < vs) (hWs : 0 < Ws) (hts : 0 < ts) :
    deriv (fun ts ↦ √(xs ^ 2 + 2 * vs * Ws * ts)) ts = vs * Ws / √(xs ^ 2 + 2 * vs * Ws * ts) := by
  have hder : HasDerivAt (fun ts ↦ √(xs ^ 2 + 2 * vs * Ws * ts)) _ ts :=
    (((hasDerivAt_id' _).const_mul (2 * vs * Ws)).const_add (xs ^ 2)).sqrt (by positivity)
  rw [hder.deriv]
  ring

/-- For positive pas, pbs, Ss, als and bes and a nonzero interface pressure of A, Ss times the derivative of the mass-action expression 3 log(pbs + bes·Ss) − 2 log(pas + 7 − als·Ss) with respect to Ss equals the sum of 2·als·Ss/(pas + 7 − als·Ss), from gas A, and 3·bes·Ss/(pbs + bes·Ss), from gas B. -/
theorem log_pressure_quotient_sensitivity_to_parabolic_slope (pas pbs Ss bes als : ℝ) (hpas : 0 < pas) (hpbs : 0 < pbs) (hSs : 0 < Ss)
    (hbes : 0 < bes) (hals : 0 < als) (hne : pas + 7 - als * Ss ≠ 0) :
    Ss * deriv (fun Ss ↦ 3 * log (pbs + bes * Ss) - 2 * log (pas + 7 - als * Ss)) Ss = 2 * als * Ss / (pas + 7 - als * Ss) + 3 * bes * Ss / (pbs + bes * Ss) := by
  have hder : HasDerivAt (fun Ss ↦ 3 * log (pbs + bes * Ss) - 2 * log (pas + 7 - als * Ss)) _ Ss :=
    (((((hasDerivAt_id' _).const_mul bes).const_add pbs).log (by positivity)).const_mul 3).fun_sub (((((hasDerivAt_id' _).const_mul als).const_sub (pas + 7)).log hne).const_mul 2)
  rw [hder.deriv]
  ring

end ParabolicGrowthOfASolidLayer
